# Ground state of the $p^2$, $J=0$ matrix for $F,\zeta>0$: energy between $-2\zeta$ and $-2\zeta+5F$, closed-shell weight rising from $2/3$ to $1$

## How closed is the $p_{1/2}^2$ shell in intermediate coupling?

I take two equivalent $p$ electrons with $J=0$, in the basis $({}^3P_0,\ {}^1S_0)$, with Slater parameter $F$ (the rank-two Slater integral divided by $25$) and spin-orbit constant $\zeta$:

$$H=\begin{pmatrix}-\zeta & -\sqrt2\,\zeta\\ -\sqrt2\,\zeta & 15F\end{pmatrix},\qquad c=\frac{1}{\sqrt3}\begin{pmatrix}\sqrt2\\ 1\end{pmatrix},$$

where $c$ is the closed $p_{1/2}^2$ shell. The usual picture for the carbon group is that the ground state moves from ${}^3P_0$ towards $p_{1/2}^2$ as spin-orbit coupling overtakes the Coulomb splitting, on the way to lead and flerovium. In this two-state model I believe that for $F,\zeta>0$ the lowest eigenvalue lies between $-2\zeta$ and $-2\zeta+5F$, and that the weight on $c$ grows strictly with $\zeta/F$, from $2/3$ to $1$. Can this be proved rigorously and checked by machine?

## What the matrix and the vector stand for

Index $0$ is ${}^3P_0$ and index $1$ is ${}^1S_0$. The zero of energy is the Coulomb energy of ${}^3P$, and $F$ is the rank-two Slater integral of the $p$ shell divided by $25$, so that ${}^1S$ lies $15F$ higher; $F^2$ always means the square of $F$ below. The entries $-\zeta$ and $-\sqrt2\zeta$ are the matrix elements of the one-electron spin-orbit operator $\zeta\sum_i \mathbf l_i\cdot\mathbf s_i$; the sign of the off-diagonal entry is a phase choice, tied to the relative sign in $c$. A state is a real unit vector $v=(a,b)$ with $a=v_0$, $b=v_1$, its weight is $w(v)=(c\cdot v)^2$, and $x=\zeta/F$. For this matrix, taken as given, all of your claims hold.

The vector $c$ has norm squared $(2+1)/3=1$. At $F=0$, $Hc=(-2\sqrt2\zeta,\,-2\zeta)/\sqrt3=-2\zeta\,c$, the energy of two $p_{1/2}$ electrons at $-\zeta$ each. The Coulomb term adds $15F\,c_1^2=5F$, so $c\cdot Hc=-2\zeta+5F$.

## Energy bounds from the secular equation

The condition $\det(H-\mu)=0$ reads $(-\zeta-\mu)(15F-\mu)-2\zeta^2=0$. Expanding, this is $\mu^2-(15F-\zeta)\mu-15F\zeta-2\zeta^2=0$, and the same polynomial results from

$$(\mu+2\zeta-5F)(\mu-\zeta-10F)=50F^2 .$$

The two roots sum to $15F-\zeta$. If $E$ is the lowest, $15F-\zeta-E$ is a root as well and cannot lie below $E$, so $D=15F-\zeta-2E\ge0$; this is the gap between the two levels. Completing the square,

$$D^2=(15F-\zeta)^2+60F\zeta+8\zeta^2=225F^2+30F\zeta+9\zeta^2=(3\zeta+5F)^2+200F^2 .$$

Now $(15F+3\zeta)^2-D^2=60F\zeta>0$ gives $D<15F+3\zeta$, which is $E>-2\zeta$. Likewise $D^2-(3\zeta+5F)^2=200F^2>0$ gives $D>3\zeta+5F$, which is $E<-2\zeta+5F$.

## The weight as a function of $\zeta/F$

The eigenvector equations are

$$-\zeta a-\sqrt2\zeta b=Ea,\qquad -\sqrt2\zeta a+15Fb=Eb .$$

Multiply the first by $b$, the second by $a$, and add: $(15F-\zeta)ab-\sqrt2\zeta(a^2+b^2)=2E\,ab$, so $D\,ab=\sqrt2\zeta$. Multiply the first by $2a$, the second by $2b$, and subtract: $-2\zeta a^2-30Fb^2=2E(a^2-b^2)$. With $s=a^2-b^2$ one has $a^2=(1+s)/2$ and $b^2=(1-s)/2$, and the relation becomes $Ds=15F+\zeta$. For $F>0$ the gap $D$ is positive, and

$$w=\frac{2a^2+b^2+2\sqrt2\,ab}{3}=\frac13\left(\frac32+\frac{15F+\zeta}{2D}+\frac{4\zeta}{D}\right)=\frac12\left(1+\frac{3\zeta+5F}{D}\right).$$

Dividing numerator and denominator by $F$ gives $w=W(x)$ with

$$W(x)=\frac12\left(1+\frac{3x+5}{\sqrt{(3x+5)^2+200}}\right).$$

For two ratios $0\le x_1<x_2$ put $t=3x_1+5$ and $u=3x_2+5$, so $0<t<u$. The inequality $t/\sqrt{t^2+200}<u/\sqrt{u^2+200}$ is, after cross-multiplying and squaring, $t^2(u^2+200)<u^2(t^2+200)$, that is $t^2<u^2$. Hence $W(x_1)<W(x_2)$.

$W$ is continuous and $W(0)=\frac12(1+5/15)=2/3$, the squared overlap of pure ${}^3P_0$ with $c$. For large $x$ take $t=3x+5>0$ and $r=\sqrt{t^2+200}>t$. Then $1-W=(r-t)/(2r)>0$, and $1-W<50/t^2$ means $2(r-t)t^2<200\,r=r(r-t)(r+t)$. The right side minus the left is $(r-t)^2(r+2t)>0$. The deficit is therefore caught between $0$ and $50/(3x+5)^2$, and $W\to1$.

## A case with rational numbers: $F=1$, $\zeta=6$

Here $3\zeta+5F=23$ and $D=\sqrt{529+200}=27$, so $E=(15-6-27)/2=-9$, inside the interval $(-12,-7)$. The secular equation checks as $(-2)(-25)=50$. From $s=21/27=7/9$ follow $a^2=8/9$ and $b^2=1/9$, and $ab>0$ gives $v=\pm(2\sqrt2,1)/3$. Then $c\cdot v=\pm5/(3\sqrt3)$ and $w=25/27\approx0.926$, equal to $\frac12(1+23/27)$. The deficit $2/27\approx0.074$ lies below $50/529\approx0.095$.

## The Lean file

```lean
import Mathlib

open Matrix Filter Topology

namespace PSquaredClosedShell

noncomputable section

/-- The p² J = 0 Hamiltonian with Coulomb parameter `F` and spin-orbit constant `ζ`. -/
def ham (F ζ : ℝ) : Matrix (Fin 2) (Fin 2) ℝ := !![-ζ, -(√2 * ζ); -(√2 * ζ), 15 * F]

/-- The closed p_{1/2}² shell, the vector (√2, 1)/√3. -/
def closedShell : Fin 2 → ℝ := ![√2 / √3, 1 / √3]

/-- Weight of a state on the closed shell: the squared overlap. -/
def weight (v : Fin 2 → ℝ) : ℝ := (closedShell ⬝ᵥ v) ^ 2

/-- `μ` is an eigenvalue of `H`. -/
def IsEig (H : Matrix (Fin 2) (Fin 2) ℝ) (μ : ℝ) : Prop := ∃ x, x ≠ 0 ∧ H *ᵥ x = μ • x

/-- `v` is a unit eigenvector of `H` whose eigenvalue `E` is the lowest one. -/
def IsGround (H : Matrix (Fin 2) (Fin 2) ℝ) (E : ℝ) (v : Fin 2 → ℝ) : Prop :=
  v ⬝ᵥ v = 1 ∧ H *ᵥ v = E • v ∧ ∀ μ, IsEig H μ → E ≤ μ

/-- The function (1 + (3x+5)/√((3x+5)²+200))/2 of the coupling ratio `x`. -/
def W (x : ℝ) : ℝ := (1 + (3 * x + 5) / √((3 * x + 5) ^ 2 + 200)) / 2

/-- The two components of the Hamiltonian acting on a state. -/
theorem ham_mulVec (F ζ : ℝ) (v : Fin 2 → ℝ) :
    (ham F ζ *ᵥ v) 0 = -ζ * v 0 - √2 * ζ * v 1 ∧
    (ham F ζ *ᵥ v) 1 = -(√2 * ζ) * v 0 + 15 * F * v 1 := by
  constructor <;> simp [ham, mulVec, dotProduct, Fin.sum_univ_two]
  ring

/-- The closed shell is normalised, is an eigenvector with eigenvalue -2ζ at F = 0,
and has energy expectation -2ζ + 5F. -/
theorem closedShell_spec (F ζ : ℝ) :
    closedShell ⬝ᵥ closedShell = 1 ∧ ham 0 ζ *ᵥ closedShell = (-2 * ζ) • closedShell ∧
    closedShell ⬝ᵥ ham F ζ *ᵥ closedShell = -2 * ζ + 5 * F := by
  have h2 : √2 * √2 = (2 : ℝ) := Real.mul_self_sqrt (by norm_num)
  have h3 : (√3)⁻¹ * (√3)⁻¹ = (1 / 3 : ℝ) := by
    rw [← mul_inv, Real.mul_self_sqrt (by norm_num)]; norm_num
  have c0 : closedShell 0 = √2 / √3 := rfl
  have c1 : closedShell 1 = 1 / √3 := rfl
  refine ⟨?_, funext (Fin.forall_fin_two.2 ⟨?_, ?_⟩), ?_⟩
  · simp only [dotProduct, Fin.sum_univ_two, c0, c1]
    linear_combination (√3)⁻¹ * (√3)⁻¹ * h2 + 3 * h3
  · simp only [(ham_mulVec _ _ _).1, Pi.smul_apply, smul_eq_mul, c0, c1]
    ring
  · simp only [(ham_mulVec _ _ _).2, Pi.smul_apply, smul_eq_mul, c0, c1]
    linear_combination (-ζ * (√3)⁻¹) * h2
  · simp only [dotProduct, Fin.sum_univ_two, (ham_mulVec _ _ _).1, (ham_mulVec _ _ _).2, c0, c1]
    linear_combination (-3 * ζ * (√3)⁻¹ * (√3)⁻¹) * h2 + (15 * F - 6 * ζ) * h3

/-- Secular equation: `μ` is an eigenvalue iff (μ + 2ζ - 5F)(μ - ζ - 10F) = 50F². -/
theorem isEig_iff (F ζ μ : ℝ) :
    IsEig (ham F ζ) μ ↔ (μ + 2 * ζ - 5 * F) * (μ - ζ - 10 * F) = 50 * F ^ 2 := by
  have h2 : √2 * √2 = (2 : ℝ) := Real.mul_self_sqrt (by norm_num)
  have hM : ∀ x : Fin 2 → ℝ, !![-ζ - μ, -(√2 * ζ); -(√2 * ζ), 15 * F - μ] *ᵥ x
      = ham F ζ *ᵥ x - μ • x := by
    intro x
    ext i
    fin_cases i <;> simp [ham, mulVec, dotProduct, Fin.sum_univ_two] <;> ring
  have key : IsEig (ham F ζ) μ ↔
      ∃ x, x ≠ 0 ∧ !![-ζ - μ, -(√2 * ζ); -(√2 * ζ), 15 * F - μ] *ᵥ x = 0 := by
    simp only [IsEig, hM, sub_eq_zero]
  rw [key, Matrix.exists_mulVec_eq_zero_iff, det_fin_two_of]
  constructor
  · intro h; linear_combination h + ζ ^ 2 * h2
  · intro h; linear_combination h - ζ ^ 2 * h2

/-- The Hamiltonian has a ground state for all values of the parameters. -/
theorem exists_ground (F ζ : ℝ) : ∃ E v, IsGround (ham F ζ) E v := by
  obtain ⟨q, hq0, hq⟩ : ∃ q : ℝ, 0 ≤ q ∧ q ^ 2 = (3 * ζ + 5 * F) ^ 2 + 200 * F ^ 2 :=
    ⟨_, Real.sqrt_nonneg _, Real.sq_sqrt (by positivity)⟩
  obtain ⟨x, hx0, hx⟩ := (isEig_iff F ζ ((15 * F - ζ - q) / 2)).2
    (by linear_combination (1 / 4) * hq)
  have hpos : 0 < x ⬝ᵥ x :=
    lt_of_le_of_ne (Finset.sum_nonneg fun i _ => mul_self_nonneg _)
      fun h => hx0 (dotProduct_self_eq_zero.1 h.symm)
  refine ⟨(15 * F - ζ - q) / 2, (√(x ⬝ᵥ x))⁻¹ • x, ?_, ?_, fun μ hμ => ?_⟩
  · rw [smul_dotProduct, dotProduct_smul, smul_eq_mul, smul_eq_mul, ← mul_assoc, ← mul_inv,
      Real.mul_self_sqrt hpos.le, inv_mul_cancel₀ hpos.ne']
  · rw [mulVec_smul, hx, smul_comm]
  · have h := (isEig_iff F ζ μ).1 hμ
    by_contra hc
    have hc := lt_of_not_ge hc
    have hp := mul_pos (show 0 < 15 * F - ζ - 2 * μ - q by linarith)
      (show 0 < 15 * F - ζ - 2 * μ + q by linarith)
    nlinarith

/-- For a ground state, D = 15F - ζ - 2E is nonnegative and D² = (3ζ + 5F)² + 200F². -/
theorem ground_gap {F ζ E : ℝ} {v : Fin 2 → ℝ} (h : IsGround (ham F ζ) E v) :
    0 ≤ 15 * F - ζ - 2 * E ∧ (15 * F - ζ - 2 * E) ^ 2 = (3 * ζ + 5 * F) ^ 2 + 200 * F ^ 2 := by
  obtain ⟨hn, he, hmin⟩ := h
  have hv : v ≠ 0 := by rintro rfl; simp at hn
  have hs := (isEig_iff F ζ E).1 ⟨v, hv, he⟩
  -- the mirrored root 15F - ζ - E is an eigenvalue too
  have := hmin (15 * F - ζ - E) ((isEig_iff _ _ _).2 (by linear_combination hs))
  exact ⟨by linarith, by linear_combination 4 * hs⟩

/-- For F, ζ > 0 the lowest eigenvalue lies strictly between -2ζ and -2ζ + 5F. -/
theorem ground_energy_bounds {F ζ E : ℝ} {v : Fin 2 → ℝ} (hF : 0 < F) (hζ : 0 < ζ)
    (h : IsGround (ham F ζ) E v) : -2 * ζ < E ∧ E < -2 * ζ + 5 * F := by
  obtain ⟨h0, hD⟩ := ground_gap h
  have h1 : 15 * F - ζ - 2 * E < 15 * F + 3 * ζ :=
    lt_of_pow_lt_pow_left₀ 2 (by positivity) (by rw [hD]; nlinarith [mul_pos hF hζ])
  have h2 : 3 * ζ + 5 * F < 15 * F - ζ - 2 * E :=
    lt_of_pow_lt_pow_left₀ 2 h0 (by rw [hD]; nlinarith [mul_pos hF hF])
  constructor <;> linarith

/-- For F > 0 the closed-shell weight of any ground state equals W(ζ/F). -/
theorem weight_eq {F ζ E : ℝ} {v : Fin 2 → ℝ} (hF : 0 < F) (h : IsGround (ham F ζ) E v) :
    weight v = W (ζ / F) := by
  have h2 : √2 * √2 = (2 : ℝ) := Real.mul_self_sqrt (by norm_num)
  obtain ⟨h0, hsq⟩ := ground_gap h
  obtain ⟨hn, he, -⟩ := h
  have n : v 0 * v 0 + v 1 * v 1 = 1 := by simpa [dotProduct, Fin.sum_univ_two] using hn
  have e1 : -ζ * v 0 - √2 * ζ * v 1 = E * v 0 := by
    rw [← (ham_mulVec F ζ v).1, he]; rfl
  have e2 : -(√2 * ζ) * v 0 + 15 * F * v 1 = E * v 1 := by
    rw [← (ham_mulVec F ζ v).2, he]; rfl
  obtain ⟨D, hD⟩ : ∃ D, D = 15 * F - ζ - 2 * E := ⟨_, rfl⟩
  -- the two mixing-angle relations
  have h1 : D * (v 0 * v 1) = √2 * ζ := by
    rw [hD]; linear_combination v 1 * e1 + v 0 * e2 + √2 * ζ * n
  have hd : D * (v 0 ^ 2 - v 1 ^ 2) = 15 * F + ζ := by
    rw [hD]; linear_combination 2 * v 0 * e1 - 2 * v 1 * e2 + (15 * F + ζ) * n
  rw [← hD] at h0 hsq
  have hDpos : 0 < D := lt_of_pow_lt_pow_left₀ 2 h0
    (by rw [hsq]; nlinarith [mul_pos hF hF, sq_nonneg (3 * ζ + 5 * F)])
  have hF' := hF.ne'
  have hD' := hDpos.ne'
  have hroot : √((3 * (ζ / F) + 5) ^ 2 + 200) = D / F := by
    have : (3 * (ζ / F) + 5) ^ 2 + 200 = (D / F) ^ 2 := by
      rw [div_pow, hsq]; field_simp
    rw [this, Real.sqrt_sq (by positivity)]
  have hov : closedShell ⬝ᵥ v = (√2 * v 0 + v 1) / √3 := by
    have c0 : closedShell 0 = √2 / √3 := rfl
    have c1 : closedShell 1 = 1 / √3 := rfl
    simp only [dotProduct, Fin.sum_univ_two, c0, c1]; ring
  have key : (√2 * v 0 + v 1) ^ 2 = 3 * (D + (3 * ζ + 5 * F)) / (2 * D) := by
    rw [eq_div_iff (by positivity)]
    linear_combination (2 * D * v 0 ^ 2 + 4 * ζ) * h2 + 4 * √2 * h1 + 3 * D * n + hd
  rw [weight, W, hov, hroot, div_pow, Real.sq_sqrt (by norm_num), key]
  field_simp

/-- For x ≥ 0 the deficit 1 - W(x) is positive and below 50/(3x+5)². -/
theorem W_deficit {x : ℝ} (hx : 0 ≤ x) : 0 < 1 - W x ∧ 1 - W x < 50 / (3 * x + 5) ^ 2 := by
  unfold W
  have ht : 0 < 3 * x + 5 := by linarith
  generalize 3 * x + 5 = t at ht
  have hr : √(t ^ 2 + 200) ^ 2 = t ^ 2 + 200 := Real.sq_sqrt (by positivity)
  have hr0 : 0 < √(t ^ 2 + 200) := by positivity
  generalize √(t ^ 2 + 200) = r at hr hr0
  have htr : 0 < r - t := sub_pos.2 (lt_of_pow_lt_pow_left₀ 2 hr0.le (by linarith))
  have hr' := hr0.ne'
  have e : 1 - (1 + t / r) / 2 = (r - t) / (2 * r) := by
    field_simp
    all_goals ring
  rw [e]
  refine ⟨by positivity, ?_⟩
  rw [div_lt_div_iff₀ (by positivity) (by positivity)]
  have hP := mul_pos (mul_pos htr htr) (show 0 < r + 2 * t by positivity)
  have h3 : r * r ^ 2 = r * (t ^ 2 + 200) := by rw [hr]
  nlinarith

/-- For F₁, F₂ > 0, ζ₁ ≥ 0 and ζ₁/F₁ < ζ₂/F₂, the closed-shell weight of a ground state of the first
system is strictly below that of a ground state of the second. -/
theorem weight_strictly_increases {F₁ ζ₁ E₁ F₂ ζ₂ E₂ : ℝ} {v₁ v₂ : Fin 2 → ℝ}
    (hF₁ : 0 < F₁) (hF₂ : 0 < F₂) (hζ₁ : 0 ≤ ζ₁) (h₁ : IsGround (ham F₁ ζ₁) E₁ v₁)
    (h₂ : IsGround (ham F₂ ζ₂) E₂ v₂) (hlt : ζ₁ / F₁ < ζ₂ / F₂) : weight v₁ < weight v₂ := by
  rw [weight_eq hF₁ h₁, weight_eq hF₂ h₂, W, W]
  have hx : 0 ≤ ζ₁ / F₁ := by positivity
  have ht : 0 < 3 * (ζ₁ / F₁) + 5 := by linarith
  have htu : 3 * (ζ₁ / F₁) + 5 < 3 * (ζ₂ / F₂) + 5 := by linarith
  generalize 3 * (ζ₁ / F₁) + 5 = t at ht htu
  generalize 3 * (ζ₂ / F₂) + 5 = u at htu
  have hu : 0 < u := ht.trans htu
  have : t / √(t ^ 2 + 200) < u / √(u ^ 2 + 200) := by
    rw [div_lt_div_iff₀ (by positivity) (by positivity)]
    refine lt_of_pow_lt_pow_left₀ 2 (by positivity) ?_
    rw [mul_pow, mul_pow, Real.sq_sqrt (by positivity), Real.sq_sqrt (by positivity)]
    nlinarith [mul_pos (sub_pos.2 htu) (add_pos hu ht)]
  linarith

/-- Along any family of ground states with F > 0, the closed-shell weight tends to 2/3
when ζ/F → 0 and to 1 when ζ/F → ∞. -/
theorem weight_limits {ι : Type*} (l : Filter ι) (F ζ E : ι → ℝ) (v : ι → Fin 2 → ℝ)
    (hF : ∀ i, 0 < F i) (h : ∀ i, IsGround (ham (F i) (ζ i)) (E i) (v i)) :
    (Tendsto (fun i => ζ i / F i) l (𝓝 0) → Tendsto (fun i => weight (v i)) l (𝓝 (2 / 3))) ∧
    (Tendsto (fun i => ζ i / F i) l atTop → Tendsto (fun i => weight (v i)) l (𝓝 1)) := by
  have hw : (fun i => weight (v i)) = W ∘ fun i => ζ i / F i :=
    funext fun i => weight_eq (hF i) (h i)
  rw [hw]
  refine ⟨fun hl => Tendsto.comp ?_ hl, fun hl => Tendsto.comp ?_ hl⟩
  · have hq : Continuous fun x : ℝ => (3 * x + 5) / √((3 * x + 5) ^ 2 + 200) :=
      Continuous.div (by fun_prop) (by fun_prop) fun x => by positivity
    have hc : Continuous W := (continuous_const.add hq).div_const 2
    have h15 : √(((3 : ℝ) * 0 + 5) ^ 2 + 200) = 15 := by
      rw [show ((3 : ℝ) * 0 + 5) ^ 2 + 200 = 15 ^ 2 by norm_num, Real.sqrt_sq (by norm_num)]
    have h0 : W 0 = 2 / 3 := by rw [W, h15]; norm_num
    rw [← h0]
    exact hc.tendsto 0
  · -- squeeze with the deficit bound
    have hg : Tendsto (fun x : ℝ => (3 * x + 5) ^ 2) atTop atTop :=
      tendsto_atTop_mono (fun x => show x ≤ (3 * x + 5) ^ 2 by
        nlinarith [sq_nonneg (3 * x + 29 / 6)]) tendsto_id
    have h0 : Tendsto (fun x : ℝ => 50 / (3 * x + 5) ^ 2) atTop (𝓝 0) :=
      tendsto_const_nhds.div_atTop hg
    have hlow := h0.const_sub 1
    rw [sub_zero] at hlow
    refine tendsto_of_tendsto_of_tendsto_of_le_of_le' hlow tendsto_const_nhds ?_ ?_
    · filter_upwards [eventually_ge_atTop 0] with x hx
      linarith [(W_deficit hx).2]
    · filter_upwards [eventually_ge_atTop 0] with x hx
      linarith [(W_deficit hx).1]

end

end PSquaredClosedShell
```

```lean
#print axioms PSquaredClosedShell.exists_ground
#print axioms PSquaredClosedShell.ground_energy_bounds
#print axioms PSquaredClosedShell.weight_strictly_increases
#print axioms PSquaredClosedShell.weight_limits
```

```
'PSquaredClosedShell.exists_ground' depends on axioms: [propext, Classical.choice, Quot.sound]
'PSquaredClosedShell.ground_energy_bounds' depends on axioms: [propext, Classical.choice, Quot.sound]
'PSquaredClosedShell.weight_strictly_increases' depends on axioms: [propext, Classical.choice, Quot.sound]
'PSquaredClosedShell.weight_limits' depends on axioms: [propext, Classical.choice, Quot.sound]
```

## What the theorems say about the physics

`ham F ζ` is $H$ as a real $2\times2$ matrix, `closedShell` is the normalised $c$, and `weight v` is $(c\cdot v)^2$, which is insensitive to the overall sign of $v$. `IsEig H μ` asks for a nonzero real vector with `H *ᵥ x = μ • x`. `IsGround H E v` has three clauses: `v ⬝ᵥ v = 1`, the eigenvalue equation, and $E\le\mu$ for every eigenvalue $\mu$. The ground state is thus characterised by its properties and the formula for $E$ is derived. By `exists_ground` such a pair $(E,v)$ exists for all real $F$ and $\zeta$, so the theorems that assume `IsGround` always have something to apply to.

The hypotheses differ from theorem to theorem. `ground_energy_bounds` needs $F>0$ and $\zeta>0$, and both inequalities are strict. `weight_eq` needs only $F>0$ and allows either sign of $\zeta$. `weight_strictly_increases` compares two different systems $(F_1,\zeta_1)$ and $(F_2,\zeta_2)$ with $F_1,F_2>0$, $\zeta_1\ge0$ and $\zeta_1/F_1<\zeta_2/F_2$, so it includes the pure LS starting point $\zeta_1=0$. `W_deficit` is a statement about the function `W` for $x\ge0$. In `weight_limits` the parameters and states are indexed by an arbitrary type `ι` with a filter `l`, which covers sequences as well as continuous families; $F$ and $\zeta$ may both vary so long as every $F$ is positive, and only the behaviour of the ratio enters.

The matrix elements are postulated, with no Racah algebra behind them. The name of $c$ is supported by `closedShell_spec` alone, that is by normalisation, the eigenvalue $-2\zeta$ at $F=0$ and the expectation $-2\zeta+5F$. The model keeps one configuration and one radial function for $p_{1/2}$ and $p_{3/2}$, with $F$ and $\zeta$ as free numbers. "Lowest" means lowest in the $J=0$ block, since the $J=1$ and $J=2$ levels are absent. No theorem assigns a ratio $\zeta/F$ to any element.

## How the tactics follow the algebra

`ham_mulVec` writes out the two components of $Hv$. `closedShell_spec` substitutes the components of $c$ and closes the identities with `ring` or with `linear_combination`, fed with $\sqrt2\cdot\sqrt2=2$ (`h2`) and $(1/\sqrt3)^2=1/3$ (`h3`).

`isEig_iff` rewrites the eigenvalue problem as a null-vector problem for $H-\mu$, turns that into a vanishing determinant with `Matrix.exists_mulVec_eq_zero_iff`, and expands it with `det_fin_two_of`. `exists_ground` takes $q=\sqrt{(3\zeta+5F)^2+200F^2}$, obtains an eigenvector for $(15F-\zeta-q)/2$ and divides it by its norm. Minimality goes by contradiction: a root $\mu$ below this value would make both $15F-\zeta-2\mu-q$ and $15F-\zeta-2\mu+q$ positive, whereas their product vanishes by the secular equation.

`ground_gap` feeds the mirrored root into the minimality clause to get $D\ge0$, and four times the secular equation is the formula for $D^2$. `ground_energy_bounds` applies `lt_of_pow_lt_pow_left₀` twice, passing from squares to the two inequalities for $D$; the hints `mul_pos hF hζ` and `mul_pos hF hF` supply the differences $60F\zeta$ and $200F^2$.

In `weight_eq`, `e1` and `e2` are the eigenvector equations and `n` is the normalisation. The combinations `v 1 * e1 + v 0 * e2` and `2 * v 0 * e1 - 2 * v 1 * e2` are the two manipulations above and yield `h1` and `hd`. Then `hroot` identifies the square root in $W$ with $D/F$, and `key` states $(\sqrt2a+b)^2=3(D+3\zeta+5F)/(2D)$, which is $3w$.

`W_deficit` renames $3x+5$ and the root as `t` and `r`, and `hP` is the product $(r-t)^2(r+2t)$. `weight_strictly_increases` cross-multiplies, squares, and uses $(u-t)(u+t)>0$. `weight_limits` writes the weight as `W` composed with the ratio. The first limit is continuity together with `W 0 = 2 / 3`. The second uses $x\le(3x+5)^2$ to send the bound to zero and squeezes $W$ between $1-50/(3x+5)^2$ and $1$.

## The same step in an atomic-structure calculation

A relativistic configuration-interaction run restricted to $p^2$, $J=0$ works in the jj basis $p_{1/2}^2$, $p_{3/2}^2$. In the model the second basis vector is $(1,-\sqrt2)/\sqrt3$, the diagonal entries are $-2\zeta+5F$ and $\zeta+10F$, and the coupling is $-5\sqrt2F$, whose square is the $50F^2$ of the secular equation. This rotated matrix is not formalised: only its first entry is proved as a matrix element (in `closedShell_spec`), while $\zeta+10F$ and $50F^2$ enter the Lean file only through the secular equation. The weight is then the square of the mixing coefficient of $p_{1/2}^2$ in the lowest eigenvector. In code that uses the LS basis, one diagonalises $H$, takes the normalised eigenvector of the lowest eigenvalue and squares its dot product with $c$; if the code's phase convention makes the off-diagonal entry $+\sqrt2\,\zeta$, the second component of $c$ changes sign too.

Within this two-state, single-radial-function model, the closed-shell determinant overestimates, for $F,\zeta>0$, the energy of the lowest $J=0$ level by less than $5F$ and misses a weight of less than $50/(3\zeta/F+5)^2$. The weight bound is close to the true deficit only at large $\zeta/F$; below $\zeta/F\approx2.4$ it is weaker than the plain bound $1/3$ that follows from the monotonic growth of the weight. The energy bound is approached only as $\zeta/F\to0$. By the secular equation the overestimate $\delta=-2\zeta+5F-E$ obeys $\delta(\delta+3\zeta+5F)=50F^2$, so $\delta<50F^2/(3\zeta+5F)$, far below $5F$ at large $\zeta/F$ (in the example $\delta=2$ against $5$); this sharper form is not among the theorems. This bears on how far a single closed-shell reference describes a heavy $p^2$ atom, although a four-component calculation gives $p_{1/2}$ and $p_{3/2}$ different radial functions and so no longer reduces to one ratio $\zeta/F$.
